import Mathlib

/-!
# Finite-size correction to the capillary-wave width of a periodic line

A periodic interface line has M columns of width bb and length L = M·bb; kT is the thermal energy. Its integer height increments are independent except that they sum to zero; r counts consecutive columns. The unconstrained increment distribution has second and fourth cumulants c2 and c4.

The following results are taken as given. At slope p, the free energy per projected length is f(0) + σp²/2 + up⁴/24 + …, with stiffness σ = kT/(bb·c2) and u = −kT·c4/(bb·c2⁴). The squared width is W² = kT·L/(12σ) + kT²·u/(24σ³) + O(1/L), so its relative correction is −L*/L, with L* = −kT·u/(2σ²).

For a step modelled on the square-lattice Ising wall, t > 0 is the untilted wall's free energy per column divided by kT. Its cumulants, kap2 = 1/sinh t and kap4 = 1/sinh t + 3 cosh t/sinh³t, enter as hypotheses.
-/

open Real

namespace FiniteSizeCorrectionToTheCapillary

/-- The mean-square height difference across r columns, in units of the variance of one increment on the periodic line, is written as r diagonal terms plus r(r − 1) correlations of −1/(M − 1) each. This sum equals r(M − r)/(M − 1). -/
theorem height_difference_variance_factor (r M : ℝ) (hr : 0 < r) (hM : 0 < M) (hne : M - 1 ≠ 0) :
    r - r * (r - 1) / (M - 1) = r * (M - r) / (M - 1) := by
  field_simp
  ring

/-- For positive c2, c4, kT and bb, substituting σ = kT/(bb·c2) and u = −kT·c4/(bb·c2⁴) into the constant correction kT²·u/(24σ³) to the squared width gives −bb²·c4/(24·c2). -/
theorem width_correction_in_terms_of_cumulants (c2 c4 kT bb : ℝ) (hc2 : 0 < c2) (hc4 : 0 < c4) (hkT : 0 < kT) (hbb : 0 < bb) :
    kT ^ 2 * ((-kT) * c4 / (bb * c2 ^ 4)) / (24 * (kT / (bb * c2)) ^ 3) = (-bb ^ 2) * c4 / (24 * c2) := by
  field_simp

/-- With the cumulants of the Ising step, the ratio kap4/kap2³, which represents −u/σ, equals sinh²t + 3 cosh t. -/
theorem ising_step_quartic_to_stiffness_ratio (t kap2 kap4 : ℝ) (ht : 0 < t) (ekap2 : kap2 = 1 / sinh t)
    (ekap4 : kap4 = 1 / sinh t + 3 * cosh t / (sinh t) ^ 3) :
    kap4 / kap2 ^ 3 = (sinh t) ^ 2 + 3 * cosh t := by
  subst ekap4 ekap2
  field_simp

/-- With the cumulants of the Ising step, the ratio kap4/(2·kap2²), which represents the length L* in units of the column width, equals (sinh t + 3 coth t)/2. -/
theorem ising_step_correction_length (t kap2 kap4 : ℝ) (ht : 0 < t) (ekap2 : kap2 = 1 / sinh t)
    (ekap4 : kap4 = 1 / sinh t + 3 * cosh t / (sinh t) ^ 3) :
    kap4 / (2 * kap2 ^ 2) = (sinh t + 3 * cosh t / sinh t) / 2 := by
  subst ekap4 ekap2
  field_simp

end FiniteSizeCorrectionToTheCapillary
